# Equal traces of the first n powers decide unitary conversion between Hermitian n × n operators

A pulse optimiser asked to turn $\sqrt3\,I_z$ into $3I_z^2-2$ on a spin 1 (with $\hbar=1$) can run forever without reaching its target. Both operators are Hermitian and traceless and have the same Hilbert–Schmidt norm, $\sqrt6$, so nothing looks wrong at the start. Their eigenvalues, called levels below, are $(\sqrt3,0,-\sqrt3)$ and $(1,-2,1)$, however, and a lossless sequence acts by a unitary, which cannot change the eigenvalues of the operator it transforms.

For Hermitian $n\times n$ matrices $A$ and $B$, the criterion is

$$\exists\,U \text{ unitary},\ UAU^*=B \iff \operatorname{tr}A^k=\operatorname{tr}B^k,\quad k=1,\dots,n.$$

## Attainable targets in state-transfer codes

A code that minimises $\lVert UAU^*-B\rVert$ over propagators can reach zero only if $B$ is attainable. For a finite, lossless spin system with every unitary available, the traces settle this before any pulse is computed.

In the calculation, $A^2,\dots,A^n$ come from repeated multiplication and each trace is a sum over the diagonal. This is convenient for small matrices; for large $n$ in floating-point arithmetic, comparing the sorted eigenvalues of $A$ and $B$ is cheaper and less sensitive to rounding. For the spin-1 pair the traces are $(0,6,0)$ and $(0,6,-6)$. The third one rules out the conversion, so two traces do not suffice for $n=3$.

## From traces to levels to a propagator

Suppose $B=UAU^*$. Since $U^*U=1$, the inner factors cancel and $B^k=UA^kU^*$. Cyclicity of the trace gives $\operatorname{tr}B^k=\operatorname{tr}A^k$.

Conversely, diagonalise $A=V\operatorname{diag}(a)V^*$ and $B=W\operatorname{diag}(b)W^*$, with real levels $a_i$, $b_i$. The traces are the power sums $p_k(a)=\sum_i a_i^k$ and $p_k(b)$, equal for $k=1,\dots,n$. Let $e_k$ be the elementary symmetric functions, with $e_0=1$. Newton's identities read

$$k\,e_k=(-1)^{k+1}\sum_{i=0}^{k-1}(-1)^i e_i\,p_{k-i}.$$

If $e_i(a)=e_i(b)$ for all $i<k$, the right-hand sides agree, and division by $k$ gives $e_k(a)=e_k(b)$. By induction this holds up to $k=n$. Because

$$\prod_i(x-a_i)=\sum_{k=0}^n(-1)^k e_k(a)\,x^{n-k},$$

the two characteristic polynomials coincide. So do their roots with multiplicity, and some permutation $\sigma$ satisfies $b_{\sigma(i)}=a_i$.

The matrix $P_{ij}=\delta_{i,\sigma(j)}$ is unitary and moves level $j$ to position $\sigma(j)$, so $P\operatorname{diag}(a)P^*=\operatorname{diag}(b)$. Then $U=WPV^*$ gives $UAU^*=B$.

For traceless Hermitian operators of one spin-1/2, the $k=1$ condition is automatic and only $\operatorname{tr}A^2=\operatorname{tr}B^2$ remains.

The raising operator $I_+$ of a spin-1/2 has $\operatorname{tr}I_+=0$ and $I_+^2=0$, so its positive-power traces match those of the zero operator. Yet $U0U^*=0\ne I_+$ for every $U$. Hermiticity of only one of the two operators is therefore not enough.

## The Lean file

```lean
import Mathlib

open Matrix

namespace UnitaryReachability

noncomputable section

variable {n : Type*} [Fintype n] [DecidableEq n]

/-- The operator `A` can be converted exactly into `B` by a unitary propagator `U`,
that is, `U A U* = B`. -/
def Reachable (A B : Matrix n n ℂ) : Prop :=
  ∃ U ∈ unitaryGroup n ℂ, U * A * star U = B

/-- A unitary conversion can be undone by a unitary conversion. -/
theorem Reachable.symm {A B : Matrix n n ℂ} (h : Reachable A B) : Reachable B A := by
  obtain ⟨U, hU, rfl⟩ := h
  have h1 : star U * U = 1 := mem_unitaryGroup_iff'.mp hU
  refine ⟨star U, ?_, ?_⟩
  · rw [mem_unitaryGroup_iff, star_star]
    exact h1
  · calc star U * (U * A * star U) * star (star U)
        = (star U * U) * A * (star U * U) := by simp only [star_star, mul_assoc]
      _ = A := by rw [h1, one_mul, mul_one]

/-- Two unitary conversions carried out in succession form a unitary conversion. -/
theorem Reachable.trans {A B C : Matrix n n ℂ} (h : Reachable A B) (h' : Reachable B C) :
    Reachable A C := by
  obtain ⟨U, hU, rfl⟩ := h
  obtain ⟨V, hV, rfl⟩ := h'
  exact ⟨V * U, mul_mem hV hU, by simp only [star_mul, mul_assoc]⟩

/-- A unitary conversion preserves the trace of every power of the operator. -/
theorem Reachable.trace_pow {A B : Matrix n n ℂ} (h : Reachable A B) (k : ℕ) :
    trace (A ^ k) = trace (B ^ k) := by
  obtain ⟨U, hU, rfl⟩ := h
  have h1 : star U * U = 1 := mem_unitaryGroup_iff'.mp hU
  have h2 : U * star U = 1 := mem_unitaryGroup_iff.mp hU
  -- the inner propagators cancel in a power
  have hp : (U * A * star U) ^ k = U * A ^ k * star U := by
    induction k with
    | zero => simp [h2]
    | succ k ih =>
      rw [pow_succ, ih, pow_succ]
      calc U * A ^ k * star U * (U * A * star U)
          = U * A ^ k * (star U * U) * A * star U := by simp only [mul_assoc]
        _ = U * (A ^ k * A) * star U := by rw [h1, mul_one]; simp only [mul_assoc]
  rw [hp, trace_mul_comm, ← mul_assoc, h1, one_mul]

omit [DecidableEq n] in
/-- Two lists of `n` real levels whose first `n` power sums agree are the same up to
a permutation. -/
theorem exists_perm_of_power_sums (a b : n → ℝ)
    (h : ∀ k, 1 ≤ k → k ≤ Fintype.card n → ∑ i, a i ^ k = ∑ i, b i ^ k) :
    ∃ σ : Equiv.Perm n, ∀ i, b (σ i) = a i := by
  -- Newton's identities give the elementary symmetric functions
  have he : ∀ k, k ≤ Fintype.card n → MvPolynomial.aeval a (MvPolynomial.esymm n ℝ k)
      = MvPolynomial.aeval b (MvPolynomial.esymm n ℝ k) := by
    intro k
    induction k using Nat.strong_induction_on with
    | _ k ih =>
      intro hk
      rcases Nat.eq_zero_or_pos k with rfl | hpos
      · simp
      have ha := congrArg (MvPolynomial.aeval a) (MvPolynomial.mul_esymm_eq_sum n ℝ k)
      have hb := congrArg (MvPolynomial.aeval b) (MvPolynomial.mul_esymm_eq_sum n ℝ k)
      simp only [map_mul, map_natCast, map_sum, map_pow, map_neg, map_one] at ha hb
      have hk0 : (k : ℝ) ≠ 0 := by exact_mod_cast hpos.ne'
      apply mul_left_cancel₀ hk0
      rw [ha, hb]
      congr 1
      refine Finset.sum_congr rfl fun x hx => ?_
      rw [Finset.mem_filter, Finset.HasAntidiagonal.mem_antidiagonal] at hx
      rw [ih x.1 hx.2 (by omega)]
      congr 1
      simp only [MvPolynomial.psum, map_sum, map_pow, MvPolynomial.aeval_X]
      exact h x.2 (by omega) (by omega)
  -- hence the polynomials with these roots agree, and so do the roots
  have hm : Finset.univ.val.map a = Finset.univ.val.map b := by
    have hp : ((Finset.univ.val.map a).map fun t => Polynomial.X - Polynomial.C t).prod
        = ((Finset.univ.val.map b).map fun t => Polynomial.X - Polynomial.C t).prod := by
      rw [Multiset.prod_X_sub_X_eq_sum_esymm, Multiset.prod_X_sub_X_eq_sum_esymm]
      simp only [Multiset.card_map]
      refine Finset.sum_congr rfl fun j hj => ?_
      have hj' : j < Fintype.card n + 1 := Finset.mem_range.mp hj
      have hej := he j (by omega)
      rw [MvPolynomial.aeval_esymm_eq_multiset_esymm,
        MvPolynomial.aeval_esymm_eq_multiset_esymm] at hej
      rw [hej]
    have hr := congrArg Polynomial.roots hp
    rwa [Polynomial.roots_multiset_prod_X_sub_C,
      Polynomial.roots_multiset_prod_X_sub_C] at hr
  -- equal degeneracies allow the levels to be matched
  have hc : ∀ c, Fintype.card {i // a i = c} = Fintype.card {i // b i = c} := by
    intro c
    have hcount := congrArg (Multiset.count c) hm
    rw [Multiset.count_map, Multiset.count_map] at hcount
    simp only [eq_comm (a := c)] at hcount
    rw [Fintype.card_subtype, Fintype.card_subtype]
    simp only [Finset.card_def, Finset.filter_val]
    convert hcount
  let e := fun c => Fintype.equivOfCardEq (hc c)
  refine ⟨(Equiv.sigmaFiberEquiv a).symm.trans
    ((Equiv.sigmaCongrRight e).trans (Equiv.sigmaFiberEquiv b)), fun i => ?_⟩
  exact (e (a i) ⟨i, rfl⟩).2

/-- Permuting the entries of a diagonal operator is a unitary conversion. -/
theorem reachable_diagonal_perm (σ : Equiv.Perm n) (b : n → ℂ) :
    Reachable (diagonal fun i => b (σ i)) (diagonal b) := by
  have hs : star ((1 : Matrix n n ℂ).submatrix id σ) = (1 : Matrix n n ℂ).submatrix σ id := by
    rw [star_eq_conjTranspose, conjTranspose_submatrix, conjTranspose_one]
  have hd : (diagonal fun i => b (σ i)) = (diagonal b).submatrix σ σ :=
    (submatrix_diagonal_equiv b σ).symm
  refine ⟨(1 : Matrix n n ℂ).submatrix id σ, ?_, ?_⟩
  · rw [mem_unitaryGroup_iff, hs, submatrix_mul_equiv, one_mul, submatrix_id_id]
  · rw [hs, hd, submatrix_mul_equiv, submatrix_mul_equiv, one_mul, mul_one, submatrix_id_id]

/-- Every Hermitian operator is reachable from a real diagonal one. -/
theorem exists_diagonal_reachable {A : Matrix n n ℂ} (hA : A.IsHermitian) :
    ∃ a : n → ℝ, Reachable (diagonal fun i => (a i : ℂ)) A := by
  have h := hA.spectral_theorem
  rw [Unitary.conjStarAlgAut_apply] at h
  exact ⟨hA.eigenvalues, hA.eigenvectorUnitary, hA.eigenvectorUnitary.2, h.symm⟩

/-- Hermitian `n × n` operators `A` and `B` are related by `U A U* = B` for some unitary `U`
exactly when `tr Aᵏ = tr Bᵏ` for `k = 1, …, n`. -/
theorem reachable_iff_trace_pow {A B : Matrix n n ℂ} (hA : A.IsHermitian)
    (hB : B.IsHermitian) :
    Reachable A B ↔ ∀ k, 1 ≤ k → k ≤ Fintype.card n → trace (A ^ k) = trace (B ^ k) := by
  refine ⟨fun h k _ _ => h.trace_pow k, fun h => ?_⟩
  obtain ⟨a, ha⟩ := exists_diagonal_reachable hA
  obtain ⟨b, hb⟩ := exists_diagonal_reachable hB
  -- the traces are power sums of the levels
  obtain ⟨σ, hσ⟩ := exists_perm_of_power_sums a b (by
    intro k h1 h2
    have ht := (ha.trace_pow k).trans ((h k h1 h2).trans (hb.trace_pow k).symm)
    simp only [diagonal_pow, trace_diagonal, Pi.pow_apply] at ht
    exact_mod_cast ht)
  have hd := reachable_diagonal_perm σ (fun i => (b i : ℂ))
  simp only [hσ] at hd
  exact ha.symm.trans (hd.trans hb)

/-- Traceless Hermitian operators of a single spin-1/2 are interconvertible exactly when
`tr A² = tr B²`. -/
theorem spin_half_reachable_iff {A B : Matrix (Fin 2) (Fin 2) ℂ} (hA : A.IsHermitian)
    (hB : B.IsHermitian) (hA0 : trace A = 0) (hB0 : trace B = 0) :
    Reachable A B ↔ trace (A ^ 2) = trace (B ^ 2) := by
  refine ⟨fun h => h.trace_pow 2, fun h => (reachable_iff_trace_pow hA hB).mpr ?_⟩
  intro k h1 h2
  rw [Fintype.card_fin] at h2
  interval_cases k
  · rw [pow_one, pow_one, hA0, hB0]
  · exact h

/-- The spin-1/2 raising operator has the same traces of all positive powers as the zero
operator, yet no unitary converts it into zero. -/
theorem raising_operator_not_reachable :
    (∀ k, 1 ≤ k → trace ((!![0, 1; 0, 0] : Matrix (Fin 2) (Fin 2) ℂ) ^ k)
      = trace ((0 : Matrix (Fin 2) (Fin 2) ℂ) ^ k)) ∧
      ¬ Reachable (!![0, 1; 0, 0] : Matrix (Fin 2) (Fin 2) ℂ) 0 := by
  constructor
  · intro k hk
    have hN : (!![0, 1; 0, 0] : Matrix (Fin 2) (Fin 2) ℂ) * !![0, 1; 0, 0] = 0 := by
      ext i j
      fin_cases i <;> fin_cases j <;> simp [Matrix.mul_apply, Fin.sum_univ_succ]
    rcases k with _ | _ | k
    · omega
    · simp [trace_fin_two]
    · rw [pow_succ, pow_succ, mul_assoc, hN, mul_zero, zero_pow (by omega)]
  · intro h
    obtain ⟨U, _, hU⟩ := h.symm
    rw [mul_zero, zero_mul] at hU
    have h01 := congrFun (congrFun hU 0) 1
    simp at h01

end

end UnitaryReachability
```

```lean
#print axioms UnitaryReachability.spin_half_reachable_iff
-- 'UnitaryReachability.spin_half_reachable_iff' depends on axioms: [propext, Classical.choice, Quot.sound]
#print axioms UnitaryReachability.raising_operator_not_reachable
-- 'UnitaryReachability.raising_operator_not_reachable' depends on axioms: [propext, Classical.choice, Quot.sound]
```

## Reading the statement and its proof

In `Reachable A B`, `U` is the total propagator and `star U` its conjugate transpose. The letter `n` denotes the type that labels basis states; the dimension is `Fintype.card n`. The main theorem is `reachable_iff_trace_pow`, with Hermiticity as hypotheses `hA` and `hB`.

`Reachable.trace_pow` is the forward direction, with the cancellation done by induction on `k`. `exists_diagonal_reachable` supplies $V$ and $W$ from the spectral theorem, and `reachable_diagonal_perm` supplies $P$. `Reachable.symm` and `Reachable.trans` chain the three conversions.

`exists_perm_of_power_sums` holds the algebra. Its central device is `MvPolynomial.mul_esymm_eq_sum`, which states Newton's identity between polynomials in formal variables. Applying `MvPolynomial.aeval a` substitutes the levels and turns it into an equation between real numbers; the same is done for `b`. Strong induction then provides equality of all lower $e_i$ at once, as the sum requires. Once the roots agree, `hc` says that each value has the same degeneracy in both lists, and `Equiv.sigmaFiberEquiv` assembles the matchings within each value into $\sigma$.

## Any unitary allowed, traces exactly equal

In control theory, "reachable" usually refers to a given set of control Hamiltonians. Here every unitary is admitted. Carrying the result to a spectrometer requires that the drift and the available pulses generate all unitaries up to a global phase, which cancels in $UAU^*$. With fewer controls, equal traces remain necessary but may not suffice.

The theorem gives existence, not a pulse shape or a duration, and it excludes relaxation. It concerns exact equality, and gives no bound on how close $UAU^*$ can come to $B$ when the traces agree only to rounding.
